import Mathlib

/-!
# Mass-weighted squared distances from the centre of mass in three- and four-site molecules

For molecules with fixed bond lengths in a fixed volume V, the atomic pressure (constraint forces included) exceeds the molecular pressure by (d²I/dt²)/(6V). Here I sums each site's mass times its squared distance from its molecule's centre of mass. The theorems are algebraic identities for I of one molecule.

In a planar three-site chain, ms is the mass of each end site, mz the mass of the centre site, bl the length of each bond, and th half the angle between the bonds. With the centre site at the origin, the end sites lie at (±bl·sin th, −bl·cos th) and the centre of mass at (0, yc), where yc = −2·ms·bl·cos th/(2·ms + mz).

In a four-site molecule, m1, m2, m3, m4 are the positive site masses, M4 their sum, y1, y2, y3, y4 the sites' coordinates along one Cartesian axis, and Y the centre-of-mass coordinate along it.
-/

open Real

namespace MassWeightedSquaredDistancesFromThe

/-- For the symmetric three-site chain, the mass-weighted sum of squared distances from the centre of mass is I = 2·ms·bl²·(sin² th + q·cos² th), where q = mz/(2·ms + mz) is the centre site's share of the total mass. -/
theorem three_site_chain_second_moment_about_centre_of_mass (th ms mz bl yc : ℝ) (hth : 0 < th) (hms : 0 < ms) (hmz : 0 < mz) (hbl : 0 < bl)
    (eyc : yc = (-2) * ms * bl * cos th / (2 * ms + mz)) :
    2 * ms * (bl ^ 2 * (sin th) ^ 2 + ((-bl) * cos th - yc) ^ 2) + mz * yc ^ 2 = 2 * ms * bl ^ 2 * ((sin th) ^ 2 + mz / (2 * ms + mz) * (cos th) ^ 2) := by
  subst eyc
  field_simp
  ring

/-- Along one axis, the mass-weighted sum of the four sites' squared displacements from the centre of mass equals the sum of mᵢ·mⱼ·(yᵢ − yⱼ)² over the six pairs of sites, divided by the total mass M4. -/
theorem four_site_second_moment_along_axis_eq_pair_sum (m1 m2 m3 m4 y1 y2 y3 y4 M4 Y : ℝ) (hm1 : 0 < m1) (hm2 : 0 < m2) (hm3 : 0 < m3)
    (hm4 : 0 < m4) (eM4 : M4 = m1 + m2 + m3 + m4)
    (eY : Y = (m1 * y1 + m2 * y2 + m3 * y3 + m4 * y4) / M4) :
    m1 * (y1 - Y) ^ 2 + m2 * (y2 - Y) ^ 2 + m3 * (y3 - Y) ^ 2 + m4 * (y4 - Y) ^ 2 = (m1 * m2 * (y1 - y2) ^ 2 + m1 * m3 * (y1 - y3) ^ 2 + m1 * m4 * (y1 - y4) ^ 2 + m2 * m3 * (y2 - y3) ^ 2 + m2 * m4 * (y2 - y4) ^ 2 + m3 * m4 * (y3 - y4) ^ 2) / M4 := by
  subst eY eM4
  field_simp
  ring

end MassWeightedSquaredDistancesFromThe
